import Mathlib

/-!
# Scaling of dimensionless groups in CVD reactor scale-up

A chemical vapour deposition reactor (ideal gas, dilute precursor, first-order reactions) is rescaled at fixed temperatures: reference length LL, pressure pp and inlet velocity UU are multiplied by ss, PP and VV respectively.

Unchanged are the carrier's molecular mass (mass), gravitational acceleration gs, relative wafer–inlet temperature difference es = ΔT/T₀ and, at inlet temperature T₀, kT = k_B·T₀, viscosity vs, the product Dp of pressure and precursor diffusivity, and the surface and gas-phase rate constants kss and kgs.

In the original reactor, rhoS is the inlet mass density, th = (T−T₀)/ΔT the scaled temperature, and ReS, KnS, ScS, RiS, DsS and DgS are the Reynolds, Knudsen, Schmidt, Richardson, surface Damköhler and gas-phase Damköhler numbers.

In the last theorem, the pressure-dependent Lindemann rate constant kL replaces kgs; k1, kr and k2 are the activation, deactivation and decomposition rate constants, and nn is the gas number density.
-/

open Real

namespace ScalingOfDimensionlessGroupsInCvd

/-- The Richardson number, defined as the Grashof number divided by the squared Reynolds number, equals gs·es·LL/UU². -/
theorem richardson_number_eq_buoyancy_over_inertia (pp UU LL mass kT vs gs es rhoS ReS RiS : ℝ) (hpp : 0 < pp) (hUU : 0 < UU) (hLL : 0 < LL)
    (hmass : 0 < mass) (hkT : 0 < kT) (hvs : 0 < vs) (hgs : 0 < gs) (hes : 0 < es)
    (erhoS : rhoS = pp * mass / kT) (eReS : ReS = rhoS * UU * LL / vs)
    (eRiS : RiS = gs * es * LL ^ 3 * rhoS ^ 2 / vs ^ 2 / ReS ^ 2) :
    RiS = gs * es * LL / UU ^ 2 := by
  subst eRiS eReS erhoS
  field_simp

/-- One minus the scaled density 1/(1 + es·th) equals es·th times the scaled density, for positive es and th. -/
theorem scaled_density_deficit (es th : ℝ) (hes : 0 < es) (hth : 0 < th) :
    1 - 1 / (1 + es * th) = es * th / (1 + es * th) := by
  field_simp
  ring

/-- Rescaling length, pressure and inlet velocity multiplies the Reynolds number by PP·VV·ss. -/
theorem reynolds_number_scale_factor (ss PP VV pp UU LL mass kT vs rhoS ReS : ℝ) (hss : 0 < ss) (hPP : 0 < PP) (hVV : 0 < VV)
    (hpp : 0 < pp) (hUU : 0 < UU) (hLL : 0 < LL) (hmass : 0 < mass) (hkT : 0 < kT)
    (hvs : 0 < vs) (erhoS : rhoS = pp * mass / kT) (eReS : ReS = rhoS * UU * LL / vs) :
    PP * pp * mass / kT * (VV * UU) * (ss * LL) / vs / ReS = PP * VV * ss := by
  subst eReS erhoS
  field_simp

/-- With the mean free path (vs/pp)·√(π·kT/(2·mass)), rescaling length and pressure multiplies the Knudsen number by 1/(PP·ss). -/
theorem knudsen_number_scale_factor (ss PP pp LL mass kT vs KnS : ℝ) (hss : 0 < ss) (hPP : 0 < PP) (hpp : 0 < pp)
    (hLL : 0 < LL) (hmass : 0 < mass) (hkT : 0 < kT) (hvs : 0 < vs)
    (eKnS : KnS = vs / pp * √(π * kT / (2 * mass)) / LL) :
    vs / (PP * pp) * √(π * kT / (2 * mass)) / (ss * LL) / KnS = 1 / (PP * ss) := by
  subst eKnS
  field_simp

/-- With the diffusivity Dp/pp, rescaling length and pressure multiplies the surface Damköhler number by PP·ss. -/
theorem surface_damkohler_scale_factor (ss PP pp LL Dp kss DsS : ℝ) (hss : 0 < ss) (hPP : 0 < PP) (hpp : 0 < pp) (hLL : 0 < LL)
    (hDp : 0 < Dp) (hkss : 0 < kss) (eDsS : DsS = kss * LL / (Dp / pp)) :
    kss * (ss * LL) / (Dp / (PP * pp)) / DsS = PP * ss := by
  subst eDsS
  field_simp

/-- Rescaling length and inlet velocity at fixed pressure multiplies the Richardson number by ss/VV². -/
theorem richardson_number_scale_factor (ss VV pp UU LL mass kT vs gs es rhoS ReS RiS : ℝ) (hss : 0 < ss) (hVV : 0 < VV)
    (hpp : 0 < pp) (hUU : 0 < UU) (hLL : 0 < LL) (hmass : 0 < mass) (hkT : 0 < kT)
    (hvs : 0 < vs) (hgs : 0 < gs) (hes : 0 < es) (erhoS : rhoS = pp * mass / kT)
    (eReS : ReS = rhoS * UU * LL / vs)
    (eRiS : RiS = gs * es * LL ^ 3 * rhoS ^ 2 / vs ^ 2 / ReS ^ 2) :
    gs * es * (ss * LL) ^ 3 * (pp * mass / kT) ^ 2 / vs ^ 2 / (pp * mass / kT * (VV * UU) * (ss * LL) / vs) ^ 2 / RiS = ss / VV ^ 2 := by
  subst eRiS eReS erhoS
  field_simp

/-- With an unchanged first-order rate constant, rescaling length and inlet velocity multiplies the gas-phase Damköhler number by ss/VV. -/
theorem gas_phase_damkohler_scale_factor (ss VV UU LL kgs DgS : ℝ) (hss : 0 < ss) (hVV : 0 < VV) (hUU : 0 < UU) (hLL : 0 < LL)
    (hkgs : 0 < kgs) (eDgS : DgS = kgs * LL / UU) :
    kgs * (ss * LL) / (VV * UU) / DgS = ss / VV := by
  subst eDgS
  field_simp

/-- The combination RiS·(ReS·ScS/DsS)² equals gs·es·LL/kss², which contains the reactor length but neither the pressure nor the inlet velocity. -/
theorem buoyancy_surface_combination_independent_of_pressure_and_velocity (pp UU LL mass kT vs Dp kss gs es DsS rhoS ReS RiS ScS : ℝ) (hpp : 0 < pp) (hUU : 0 < UU)
    (hLL : 0 < LL) (hmass : 0 < mass) (hkT : 0 < kT) (hvs : 0 < vs) (hDp : 0 < Dp)
    (hkss : 0 < kss) (hgs : 0 < gs) (hes : 0 < es) (eDsS : DsS = kss * LL / (Dp / pp))
    (erhoS : rhoS = pp * mass / kT) (eReS : ReS = rhoS * UU * LL / vs)
    (eRiS : RiS = gs * es * LL ^ 3 * rhoS ^ 2 / vs ^ 2 / ReS ^ 2)
    (eScS : ScS = vs / (rhoS * Dp / pp)) :
    RiS * (ReS * ScS / DsS) ^ 2 = gs * es * LL / kss ^ 2 := by
  subst eScS eRiS eReS erhoS eDsS
  field_simp

/-- The combination DgS·ReS·ScS/DsS equals kgs·LL/kss, which contains the reactor length but neither the pressure nor the inlet velocity. -/
theorem gas_surface_combination_independent_of_pressure_and_velocity (pp UU LL mass kT vs Dp kss kgs DgS DsS rhoS ReS ScS : ℝ) (hpp : 0 < pp) (hUU : 0 < UU)
    (hLL : 0 < LL) (hmass : 0 < mass) (hkT : 0 < kT) (hvs : 0 < vs) (hDp : 0 < Dp)
    (hkss : 0 < kss) (hkgs : 0 < kgs) (eDgS : DgS = kgs * LL / UU)
    (eDsS : DsS = kss * LL / (Dp / pp)) (erhoS : rhoS = pp * mass / kT)
    (eReS : ReS = rhoS * UU * LL / vs) (eScS : ScS = vs / (rhoS * Dp / pp)) :
    DgS * ReS * ScS / DsS = kgs * LL / kss := by
  subst eScS eReS erhoS eDsS eDgS
  field_simp

/-- When the number density is divided by ss and the transit time LL/UU is multiplied by ss, the gas-phase Damköhler number with the Lindemann rate constant is multiplied by ss·(1 + Π)/(ss + Π). Here Π = kr·nn/k2 is the reduced pressure of the original reactor. -/
theorem lindemann_gas_damkohler_scale_factor (ss k1 k2 kr nn kL : ℝ) (hss : 0 < ss) (hk1 : 0 < k1) (hk2 : 0 < k2) (hkr : 0 < kr)
    (hnn : 0 < nn) (ekL : kL = k1 * k2 * nn / (kr * nn + k2)) :
    ss * (k1 * k2 * (nn / ss) / (kr * (nn / ss) + k2)) / kL = ss * (1 + kr * nn / k2) / (ss + kr * nn / k2) := by
  subst ekL
  field_simp
  ring

end ScalingOfDimensionlessGroupsInCvd
